import Mathlib

/-!
# Curie–Weiss slope ratio of a uniaxial ferroelectric: sixth-order and adiabatic corrections

A uniaxial ferroelectric with uniform polarisation P, temperature T and transition temperature Tc has, at zero field, free energy per volume G₀(T) + a(T − Tc)P²/2 + bP⁴/4, optionally plus cP⁶/6. The constants a, b, c are positive, and t = Tc − T > 0 is the distance below the transition. G₀ has constant heat capacity per volume C0 > 0.

The slope ratio is the temperature slope of the inverse susceptibility below Tc divided by its slope a above Tc. These expressions below Tc are taken as premises. Without the sixth-order term, the spontaneous polarisation is √(at/b) and the adiabatic inverse susceptibility is 2a(Tc − T)(1 + a²T/(2b·C0)). With it, the isothermal inverse susceptibility is (b²/c)(w² − w), where w = √(1 + 4act/b²). A derivative with respect to T is minus that with respect to t.
-/

open Real

namespace CurieWeissSlopeRatioOfA

/-- At P = √(at/b), the derivative of the quartic term bP⁴/4 with respect to P equals atP, which balances the derivative −atP of the quadratic term. -/
theorem quartic_term_derivative_at_spontaneous_polarisation (a b t : ℝ) (ha : 0 < a) (hb : 0 < b) (ht : 0 < t) :
    deriv (fun P ↦ b * P ^ 4 / 4) (√(a * t / b)) = a * t * √(a * t / b) := by
  have hder : HasDerivAt (fun P ↦ b * P ^ 4 / 4) _ (√(a * t / b)) :=
    (((hasDerivAt_id' _).fun_pow 4).const_mul b).div_const 4
  rw [hder.deriv]
  grind

/-- With the sixth-order term, minus the t-derivative of the isothermal inverse susceptibility (b²/c)(w² − w), divided by a, gives the slope ratio −4 + 2/√(1 + 4act/b²). -/
theorem isothermal_slope_ratio_with_sixth_order_term (a b c t : ℝ) (ha : 0 < a) (hb : 0 < b) (hc : 0 < c) (ht : 0 < t) :
    (-deriv (fun t ↦ b ^ 2 / c * (1 + 4 * a * c * t / b ^ 2 - √(1 + 4 * a * c * t / b ^ 2))) t) / a = (-4) + 2 / √(1 + 4 * a * c * t / b ^ 2) := by
  have hder : HasDerivAt (fun t ↦ b ^ 2 / c * (1 + 4 * a * c * t / b ^ 2 - √(1 + 4 * a * c * t / b ^ 2))) _ t :=
    (((((hasDerivAt_id' _).const_mul (4 * a * c)).div_const (b ^ 2)).const_add 1).fun_sub (((((hasDerivAt_id' _).const_mul (4 * a * c)).div_const (b ^ 2)).const_add 1).sqrt (by positivity))).const_mul (b ^ 2 / c)
  rw [hder.deriv]
  field_simp
  ring

/-- The T-derivative of the polar-side adiabatic inverse susceptibility 2a(Tc − T)(1 + a²T/(2b·C0)) at T = Tc, divided by a, gives the slope ratio −2(1 + a²Tc/(2b·C0)). -/
theorem adiabatic_slope_ratio_at_transition (a b Tc C0 : ℝ) (ha : 0 < a) (hb : 0 < b) (hTc : 0 < Tc) (hC0 : 0 < C0) :
    deriv (fun T ↦ 2 * a * (Tc - T) * (1 + a ^ 2 * T / (2 * b * C0))) Tc / a = (-2) * (1 + a ^ 2 * Tc / (2 * b * C0)) := by
  have hder : HasDerivAt (fun T ↦ 2 * a * (Tc - T) * (1 + a ^ 2 * T / (2 * b * C0))) _ Tc :=
    (((hasDerivAt_id' _).const_sub Tc).const_mul (2 * a)).fun_mul ((((hasDerivAt_id' _).const_mul (a ^ 2)).div_const (2 * b * C0)).const_add 1)
  rw [hder.deriv]
  field_simp
  ring

end CurieWeissSlopeRatioOfA
